import Mathlib

/-!
# Logarithmic derivatives for inferring the width roughness of copper lines from their resistance

A copper line of constant thickness h and width x has resistivity ρ₀(1 + b/x), where b is a length. Its resistance per length is (ρ₀/h)(x + b)/x². Two smooth lines of widths x and y, otherwise alike, have the resistance ratio (y²/x²)(x + b)/(y + b), which determines b.

In a rough line the width fluctuates about its mean x with standard deviation s and an exponential autocorrelation of correlation length ξ. To leading order in s/x, the relative variance of the resistance over a length L is K²(s/x)²F(u). Here K = (x + 2b)/(x + b) is the width sensitivity factor, u = L/ξ, and F(u) = 2(u − 1 + e⁻ᵘ)/u² is the variance factor.

The theorems compute logarithmic derivatives used to obtain K and to propagate measurement errors into b, ξ and s.
-/

open Real

namespace LogarithmicDerivativesForInferringTheWidth

/-- For positive x and b, the derivative of (x + b)/x² with respect to the width x, divided by (x + b)/x² itself, is −(x + 2b)/(x(x + b)). This is the logarithmic derivative of the resistance per length, in which the constant ρ₀/h cancels. -/
theorem resistance_per_length_log_derivative_in_width (x b : ℝ) (hx : 0 < x) (hb : 0 < b) :
    deriv (fun x ↦ (x + b) / x ^ 2) x / ((x + b) / x ^ 2) = (-(x + 2 * b)) / (x * (x + b)) := by
  have hder : HasDerivAt (fun x ↦ (x + b) / x ^ 2) _ x :=
    ((hasDerivAt_id' _).add_const b).fun_div ((hasDerivAt_id' _).fun_pow 2) (by positivity)
  rw [hder.deriv]
  field_simp
  ring

/-- For u > 0 with u − 1 + e⁻ᵘ ≠ 0, the negative of the log-log slope of the variance factor, −u·d(ln F)/du, equals 2 − u(1 − e⁻ᵘ)/(u − 1 + e⁻ᵘ). -/
theorem variance_factor_neg_log_log_slope (u : ℝ) (hu : 0 < u) (hne : u - 1 + exp (-u) ≠ 0) :
    (-u) * deriv (fun u ↦ log (2 * (u - 1 + exp (-u)) / u ^ 2)) u = 2 - u * (1 - exp (-u)) / (u - 1 + exp (-u)) := by
  have hder : HasDerivAt (fun u ↦ log (2 * (u - 1 + exp (-u)) / u ^ 2)) _ u :=
    (((((hasDerivAt_id' _).sub_const 1).fun_add (hasDerivAt_id' _).fun_neg.exp).const_mul 2).fun_div ((hasDerivAt_id' _).fun_pow 2) (by positivity)).log (by positivity)
  rw [hder.deriv]
  field_simp
  ring

/-- For positive widths x and y and positive b, the logarithm of (x + b)/(y + b), the b-dependent factor in the resistance ratio of two smooth lines, has derivative (y − x)/((x + b)(y + b)) with respect to b. -/
theorem resistance_ratio_log_derivative_in_resistivity_length (x y b : ℝ) (hx : 0 < x) (hy : 0 < y) (hb : 0 < b) :
    deriv (fun b ↦ log ((x + b) / (y + b))) b = (y - x) / ((x + b) * (y + b)) := by
  have hder : HasDerivAt (fun b ↦ log ((x + b) / (y + b))) _ b :=
    (((hasDerivAt_id' _).const_add x).fun_div ((hasDerivAt_id' _).const_add y) (by positivity)).log (by positivity)
  rw [hder.deriv]
  field_simp
  ring

/-- For positive x and b, the logarithm of the width sensitivity factor K = (x + 2b)/(x + b) has derivative x/((x + b)(x + 2b)) with respect to b. -/
theorem width_sensitivity_log_derivative_in_resistivity_length (x b : ℝ) (hx : 0 < x) (hb : 0 < b) :
    deriv (fun b ↦ log ((x + 2 * b) / (x + b))) b = x / ((x + b) * (x + 2 * b)) := by
  have hder : HasDerivAt (fun b ↦ log ((x + 2 * b) / (x + b))) _ b :=
    ((((hasDerivAt_id' _).const_mul 2).const_add x).fun_div ((hasDerivAt_id' _).const_add x) (by positivity)).log (by positivity)
  rw [hder.deriv]
  field_simp
  ring

end LogarithmicDerivativesForInferringTheWidth
